import Mathlib

/-!
# Ga–Al exchange between the two uppermost layers of an arsenide surface

On a (001) surface of an Al–Ga arsenide, Ga and Al atoms trade places between the surface group-III layer and the one below it. Both layers have the same number of sites, each holding Ga or Al, and no cation enters or leaves the pair. The Ga fraction of the surface layer is x, the sum of the Ga fractions of both layers is ct, and the lower layer has the Ga fraction ct − x. Moving one Ga atom up and one Al atom down lowers the energy by a fixed amount E, and q = exp(E/(k_B·T)) at temperature T. With ideal mixing within each layer, equilibrium requires x(1 − ct + x) = q(ct − x)(1 − x), a quadratic equation in x for q ≠ 1. B is the coefficient of x in this equation with its sign reversed, and D is the discriminant.
-/

open Real

namespace GaAlExchangeBetweenTheTwo

/-- The difference between the two sides of the equilibrium condition, q(ct − x)(1 − x) − x(1 − ct + x), equals a polynomial in the surface Ga fraction x with the coefficients q − 1, −(q(1 + ct) + 1 − ct) and q·ct. -/
theorem exchange_balance_eq_quadratic (q x ct : ℝ) (hq : 0 < q) (hx : 0 < x) (hct : 0 < ct) :
    q * (ct - x) * (1 - x) - x * (1 - ct + x) = (q - 1) * x ^ 2 - (q * (1 + ct) + 1 - ct) * x + q * ct := by
  ring

/-- The discriminant B² − 4q(q − 1)ct of the quadratic equation for the surface Ga fraction equals (q + 1)² − (q − 1)²(1 − (1 − ct)²). -/
theorem discriminant_of_surface_fraction_quadratic (q ct B D : ℝ) (hq : 0 < q) (hct : 0 < ct) (eB : B = q + 1 + (q - 1) * ct)
    (eD : D = (q + 1) ^ 2 - (q - 1) ^ 2 * (1 - (1 - ct) ^ 2)) :
    B ^ 2 - 4 * q * (q - 1) * ct = D := by
  subst eD eB
  ring

end GaAlExchangeBetweenTheTwo
